import Mathlib

/-!
# Phase stability in a Stark decelerator

A polar molecule of mass mq moves classically along the axis z of a Stark decelerator with stage spacing Lq. Its Stark energy switches instantaneously between W± = a₀ ± aq·sin(πz/Lq), where a₀ is constant and aq is the modulation amplitude. Switching occurs whenever the synchronous molecule's phase y (its value of πz/Lq) equals p + nπ, with n an integer and p the switching phase. A neighbour has phase offset q, and x = p + q. Averaging over a stage, with offset and speed held constant, gives the one-wave model: motion in the travelling potential U = −(2aq/π)·cos(πz/Lq − y + p). The offset then obeys (mq·Lq/π)·d²q/dt² + (2aq/Lq)·[sin(p + q) − sin p] = 0, with small-oscillation angular frequency ω for 0 ≤ p < π/2. In the unaveraged motion, vq is the synchronous speed at a switch.
-/

open Real

namespace PhaseStabilityInAStarkDecelerator

/-- The force −∂U/∂z of the travelling potential is −(2aq/Lq)·sin(πz/Lq − y + p). -/
theorem force_of_travelling_wave (y z p aq Lq : ℝ) (haq : 0 < aq) (hLq : 0 < Lq) :
    -deriv (fun z ↦ (-2) * aq / π * cos (π * z / Lq - y + p)) z = (-2) * aq / Lq * sin (π * z / Lq - y + p) := by
  have hder : HasDerivAt (fun z ↦ (-2) * aq / π * cos (π * z / Lq - y + p)) _ z :=
    (((((hasDerivAt_id' _).const_mul π).div_const Lq).sub_const y).add_const p).cos.const_mul ((-2) * aq / π)
  rw [hder.deriv]
  field_simp

/-- The derivative of the restoring term (2aq/Lq)·[sin(p + q) − sin p] with respect to q at q = 0, divided by the inertial factor mq·Lq/π, is 2π·aq·cos p/(mq·Lq²), the expression for ω². -/
theorem squared_frequency_from_linearized_restoring_term (p aq Lq mq : ℝ) (haq : 0 < aq) (hLq : 0 < Lq) (hmq : 0 < mq) :
    deriv (fun q ↦ 2 * aq / Lq * (sin (p + q) - sin p)) 0 / (mq * Lq / π) = 2 * π * aq * cos p / (mq * Lq ^ 2) := by
  have hder : HasDerivAt (fun q ↦ 2 * aq / Lq * (sin (p + q) - sin p)) _ 0 :=
    (((hasDerivAt_id' _).const_add p).sin.sub_const (sin p)).const_mul (2 * aq / Lq)
  rw [hder.deriv]
  field_simp
  ring

/-- The dimensionless effective potential of the phase motion, V(x) = −cos x − x·sin p, has derivative sin x − sin p with respect to x. -/
theorem slope_of_effective_phase_potential (x p : ℝ) :
    deriv (fun x ↦ (-cos x) - x * sin p) x = sin x - sin p := by
  have hder : HasDerivAt (fun x ↦ (-cos x) - x * sin p) _ x :=
    (hasDerivAt_id' _).cos.fun_neg.fun_sub ((hasDerivAt_id' _).mul_const (sin p))
  rw [hder.deriv]
  ring

/-- The factor cos p − (π/2 − p)·sin p, which appears in the squared velocity half-height of the stable region, has derivative −(π/2 − p)·cos p with respect to the switching phase p. -/
theorem derivative_of_velocity_acceptance_factor (p : ℝ) :
    deriv (fun p ↦ cos p - (π / 2 - p) * sin p) p = (-(π / 2 - p)) * cos p := by
  have hder : HasDerivAt (fun p ↦ cos p - (π / 2 - p) * sin p) _ p :=
    (hasDerivAt_id' _).cos.fun_sub (((hasDerivAt_id' _).const_sub (π / 2)).fun_mul (hasDerivAt_id' _).sin)
  rw [hder.deriv]
  ring

/-- At the switching position z = p·Lq/π, the derivative of W₊ − W₋ with respect to z is κ = 2π·aq·cos p/Lq, the drop in the Stark energy gradient at the switch. -/
theorem stark_energy_gradient_jump_at_switch (p aq Lq : ℝ) (haq : 0 < aq) (hLq : 0 < Lq) :
    deriv (fun z ↦ aq * sin (π * z / Lq) - (-aq) * sin (π * z / Lq)) (p * Lq / π) = 2 * π * aq * cos p / Lq := by
  have hder : HasDerivAt (fun z ↦ aq * sin (π * z / Lq) - (-aq) * sin (π * z / Lq)) _ (p * Lq / π) :=
    ((((hasDerivAt_id' _).const_mul π).div_const Lq).sin.const_mul aq).fun_sub ((((hasDerivAt_id' _).const_mul π).div_const Lq).sin.const_mul (-aq))
  rw [hder.deriv]
  field_simp
  ring

/-- With the gradient drop κ = 2π·aq·cos p/Lq and D = Lq/(mq·vq³), the stage integral of 1/(mass·speed³) at constant speed vq, the product κ·vq·D equals ω²·(Lq/vq)², where ω² = 2π·aq·cos p/(mq·Lq²). -/
theorem gradient_jump_product_eq_squared_phase_advance (p aq Lq mq vq : ℝ) (haq : 0 < aq) (hLq : 0 < Lq) (hmq : 0 < mq) (hvq : 0 < vq) :
    2 * π * aq * cos p / Lq * vq * Lq / (mq * vq ^ 3) = 2 * π * aq * cos p / (mq * Lq ^ 2) * (Lq / vq) ^ 2 := by
  field_simp

end PhaseStabilityInAStarkDecelerator
